import Mathlib

/-!
# Two repelling holes in a harmonic nanowire trap: separation of coordinates and shape of the barrier

Two holes of equal effective mass m sit at positions x1 and x2 along a nanowire. Their energies in a harmonic trap of angular frequency ω are mω²x1²/2 and mω²x2²/2. They repel each other with the energy e²/(4πε₀ε√((x1 − x2)² + w²)), where ε is the dielectric constant and the length w > 0 accounts for the thickness of the wire.

The symbol r stands for the dimensionless ratio √((x1 − x2)² + w²)/d, with the length d = (2e²/(4πε₀εmω²))^(1/3) and w < d. The potential energy of the relative motion, measured from its minimum, is then (mω²d²/4)(r² + 2/r − 3).
-/

open Real

namespace TwoRepellingHolesInAHarmonic

/-- The sum of the squared positions of the two holes equals twice the square of their midpoint plus half the square of their separation. -/
theorem sum_sq_positions_eq_midpoint_add_separation (x1 x2 : ℝ) :
    x1 ^ 2 + x2 ^ 2 = 2 * ((x1 + x2) / 2) ^ 2 + (x1 - x2) ^ 2 / 2 := by
  ring

/-- For r > 0, the relative potential energy above its minimum, in units of mω²d²/4, factors as r² + 2/r − 3 = (1 − r)²(r + 2)/r. -/
theorem relative_potential_above_minimum_factored (r : ℝ) (hr : 0 < r) :
    r ^ 2 + 2 / r - 3 = (1 - r) ^ 2 * (r + 2) / r := by
  field_simp
  ring

end TwoRepellingHolesInAHarmonic
